import Mathlib

/-!
# Crack ending at right angles on an interface: two identities for the singularity exponent

Two isotropic, linearly elastic half-planes are perfectly bonded, in plane strain. A traction-free, symmetrically loaded crack in material 2 ends at right angles on the interface with uncracked material 1. At distance r from the tip, displacements vary as r^λ and stresses as r^(λ−1), with 0 < λ < 1; lam is λ. With Dundurs parameters α and β, λ is a root of

f(λ) = cos πλ + 2(β−α)λ²/(1+β) + (α+β²)/(1−β²).

Here m = μ₁/μ₂ is the ratio of shear moduli, k1 and k2 are the Kolosov constants κⱼ = 3 − 4νⱼ (νⱼ the Poisson ratios), dS is N = m(κ₂+1) + κ₁ + 1, and beS is β. The first identity serves to find the sign of f(1) = −(1+α)(1−2β)/(1−β²). The second is a step in showing that sin(πλ)/λ, which appears in f′(λ)/λ, decreases on 0 < λ < 1.
-/

open Real

namespace CrackEndingAtRightAnglesOn

/-- For positive m, κ₁ and κ₂, the Dundurs parameter β = [m(κ₂−1) − (κ₁−1)]/N, with N = m(κ₂+1) + κ₁ + 1, satisfies N(1 − 2β) = m(3 − κ₂) + 3κ₁ − 1. -/
theorem denominator_mul_one_sub_two_dundurs_beta (m k1 k2 dS beS : ℝ) (hm : 0 < m) (hk1 : 0 < k1) (hk2 : 0 < k2)
    (edS : dS = m * (k2 + 1) + k1 + 1) (ebeS : beS = (m * (k2 - 1) - (k1 - 1)) / dS) :
    dS * (1 - 2 * beS) = m * (3 - k2) + 3 * k1 - 1 := by
  subst ebeS edS
  field_simp
  ring

/-- For λ > 0, the expression πλ cos πλ − sin πλ, which is the numerator of the derivative of sin(πλ)/λ, has derivative −π²λ sin πλ with respect to λ. -/
theorem deriv_of_numerator_of_sine_ratio_slope (lam : ℝ) (hlam : 0 < lam) :
    deriv (fun lam ↦ π * lam * cos (π * lam) - sin (π * lam)) lam = (-π ^ 2) * lam * sin (π * lam) := by
  have hder : HasDerivAt (fun lam ↦ π * lam * cos (π * lam) - sin (π * lam)) _ lam :=
    (((hasDerivAt_id' _).const_mul π).fun_mul ((hasDerivAt_id' _).const_mul π).cos).fun_sub ((hasDerivAt_id' _).const_mul π).sin
  rw [hder.deriv]
  ring

end CrackEndingAtRightAnglesOn
